import Mathlib

/-!
# Mixed state in a two-mode model of spinodal decomposition in a glass film

A binary glass film of thickness L and width W has impermeable, neutral boundaries. Its composition deviation u has free-energy density −Au²/2 + Bu⁴/4 + κ|∇u|², with A, B, κ > 0. For u = p cos(πz/L) + s cos(πx/W), where p measures depthwise layering and s lateral separation, the free energy per volume is

g = −(rL·p² + rW·s²)/4 + (3B/32)(p⁴ + s⁴ + 4p²s²),

with rL = A − 2κπ²/L² and rW = A − 2κπ²/W². Its derivatives are

∂g/∂p = p[−rL/2 + 3B(p² + 2s²)/8],
∂g/∂s = s[−rW/2 + 3B(s² + 2p²)/8].

In the theorems, Bs is B, and pmix2 and smix2 are the values of p² and s² for the mixed state, which contains both modes and exists when both values are positive. Bs, rL and rW are assumed positive.
-/

open Real

namespace MixedStateInATwoMode

/-- The mixed-state values pmix2 = 4(2rW − rL)/(9Bs) and smix2 = 4(2rL − rW)/(9Bs) satisfy 3Bs(pmix2 + 2·smix2)/8 = rL/2, the condition that the bracket in ∂g/∂p vanishes. -/
theorem mixed_state_satisfies_layering_stationarity_condition (Bs rL rW pmix2 smix2 : ℝ) (hBs : 0 < Bs) (hrL : 0 < rL) (hrW : 0 < rW)
    (epmix2 : pmix2 = 4 * (2 * rW - rL) / (9 * Bs))
    (esmix2 : smix2 = 4 * (2 * rL - rW) / (9 * Bs)) :
    3 * Bs * (pmix2 + 2 * smix2) / 8 = rL / 2 := by
  subst esmix2 epmix2
  field_simp
  ring

/-- The mixed-state values pmix2 = 4(2rW − rL)/(9Bs) and smix2 = 4(2rL − rW)/(9Bs) satisfy 3Bs(smix2 + 2·pmix2)/8 = rW/2, the condition that the bracket in ∂g/∂s vanishes. -/
theorem mixed_state_satisfies_lateral_stationarity_condition (Bs rL rW pmix2 smix2 : ℝ) (hBs : 0 < Bs) (hrL : 0 < rL) (hrW : 0 < rW)
    (epmix2 : pmix2 = 4 * (2 * rW - rL) / (9 * Bs))
    (esmix2 : smix2 = 4 * (2 * rL - rW) / (9 * Bs)) :
    3 * Bs * (smix2 + 2 * pmix2) / 8 = rW / 2 := by
  subst esmix2 epmix2
  field_simp
  ring

end MixedStateInATwoMode
